import Mathlib

/-!
# Kelvin probe over a patchy surface: force parabola and induced charge profile

A conducting probe at bias U hangs in vacuum over two grounded conducting patches. V1 and V2 are their Kelvin potentials, the probe biases that remove the potential difference to each patch. c1 and c2 are −dC₁/dz and −dC₂/dz, where C₁ and C₂ are the capacitances of the patches to the probe and z is the probe height; both are taken as positive. vfs is the mean of V1 and V2 with weights c1 and c2. The force considered is the attraction between probe and patches, without the bias-independent part from the coupling between the patches.

The second theorem concerns the charge density induced on a grounded plane by a small charged sphere, treated as a point charge at height h. x and y are the horizontal coordinates from the point below the sphere, and aa is x² + h². The density is proportional to 1/(aa + y²)^(3/2).
-/

open Real

namespace KelvinProbeOverAPatchySurface

/-- The attractive force on the probe is a parabola in the bias U with its vertex at the weighted mean potential vfs, plus a term that does not depend on U. -/
theorem attractive_force_eq_parabola_about_weighted_mean (U V1 V2 c1 c2 vfs : ℝ) (hU : 0 < U) (hV1 : 0 < V1) (hV2 : 0 < V2) (hc1 : 0 < c1)
    (hc2 : 0 < c2) (evfs : vfs = (c1 * V1 + c2 * V2) / (c1 + c2)) :
    (c1 * (U - V1) ^ 2 + c2 * (U - V2) ^ 2) / 2 = (c1 + c2) * (U - vfs) ^ 2 / 2 + (c1 * (V1 - vfs) ^ 2 + c2 * (V2 - vfs) ^ 2) / 2 := by
  subst evfs
  field_simp
  ring

/-- At fixed x, the derivative of y/(aa·√(aa + y²)) with respect to y is 1/(aa + y²)^(3/2), the profile of the induced charge density along y. -/
theorem deriv_along_y_eq_charge_density_profile (y aa : ℝ) (hy : 0 < y) (haa : 0 < aa) :
    deriv (fun y ↦ y / (aa * √(aa + y ^ 2))) y = 1 / (√(aa + y ^ 2)) ^ 3 := by
  have hder : HasDerivAt (fun y ↦ y / (aa * √(aa + y ^ 2))) _ y :=
    (hasDerivAt_id' _).fun_div (((((hasDerivAt_id' _).fun_pow 2).const_add aa).sqrt (by positivity)).const_mul aa) (by positivity)
  rw [hder.deriv]
  field_simp
  rw [Real.sq_sqrt (by positivity)]
  ring

end KelvinProbeOverAPatchySurface
